import Mathlib

/-!
# Nucleation barrier and spherical-cap interface for a crystal in an amorphous film

A crystal nucleus forms in an amorphous film of the same composition at fixed temperature and pressure. Its shape is fixed, its interface energy does not depend on size, and elastic energy is left out. For a nucleus of linear dimension r, the volume is be·r³ and the surface area is al·r². The energy per area of the interface between crystal and film is sg, and gv is the Gibbs energy released per volume of crystal formed. The Gibbs energy of forming the nucleus is −be·gv·r³ + al·sg·r², and its derivative with respect to r vanishes at the critical size r = 2·al·sg/(3·be·gv).

On a flat, rigid substrate, the nucleus is a spherical cap with isotropic interface energy, and u is the cosine of its contact angle, measured through the crystal. By Young's equation, its total interface contribution is sg times the difference between the curved area and u times the base area.
-/

open Real

namespace NucleationBarrierAndSphericalCapInterface

/-- At the critical size r = 2·al·sg/(3·be·gv), the Gibbs energy of forming the nucleus equals 4·al³·sg³/(27·be²·gv²). -/
theorem formation_energy_at_critical_size (al be sg gv : ℝ) (hal : 0 < al) (hbe : 0 < be) (hsg : 0 < sg) (hgv : 0 < gv) :
    (-be) * gv * (2 * al * sg / (3 * be * gv)) ^ 3 + al * sg * (2 * al * sg / (3 * be * gv)) ^ 2 = 4 * al ^ 3 * sg ^ 3 / (27 * be ^ 2 * gv ^ 2) := by
  field_simp
  ring

/-- For a spherical cap with u > 0, the curved area minus u times the base area, divided by the square of the radius of curvature, equals π·(2 − 3u + u³). -/
theorem spherical_cap_effective_area_coefficient (u : ℝ) (hu : 0 < u) :
    2 * π * (1 - u) - π * u * (1 - u ^ 2) = π * (2 - 3 * u + u ^ 3) := by
  ring

end NucleationBarrierAndSphericalCapInterface
